import Mathlib

/-!
# Channel potential and subthreshold conductance of a gate-all-around nanowire transistor

An undoped silicon nanowire transistor with an all-around gate is considered in subthreshold, with its mobile charge neglected. The channel runs from x = 0 to x = Lc, and lm is the scale length over which the influence of source and drain decays. At zero drain voltage the potential on the wire axis is pL + (Vb − pL)·cosh((x − Lc/2)/lm)/cosh(Lc/(2·lm)). Here Vb is the potential at both channel ends, and pL is the gate voltage minus a constant flat-band voltage.

For the current, electrons are ballistic and nondegenerate and cross the barrier without tunnelling or reflection. The drain voltage is vv, and tt is the thermal voltage kT/q. The minimum of the axis potential is taken as bb + dd·vv, so bb is its value at zero drain voltage and dd its rate of change with vv. The current is divided by its temperature-dependent prefactor.
-/

open Real

namespace ChannelPotentialAndSubthresholdConductanceOf

/-- At the source end of the channel, x = 0, the potential profile takes the value Vb. -/
theorem potential_at_source_end (Lc lm pL Vb : ℝ) (hLc : 0 < Lc) (hlm : 0 < lm) (hpL : 0 < pL) (hVb : 0 < Vb) :
    pL + (Vb - pL) * cosh ((0 - Lc / 2) / lm) / cosh (Lc / (2 * lm)) = Vb := by
  simp only [Real.sinh_eq, Real.cosh_eq, Real.tanh_eq_sinh_div_cosh]
  field_simp
  ring

/-- At the drain end of the channel, x = Lc, the potential profile takes the value Vb. -/
theorem potential_at_drain_end (Lc lm pL Vb : ℝ) (hLc : 0 < Lc) (hlm : 0 < lm) (hpL : 0 < pL) (hVb : 0 < Vb) :
    pL + (Vb - pL) * cosh ((Lc - Lc / 2) / lm) / cosh (Lc / (2 * lm)) = Vb := by
  field_simp
  ring

/-- The derivative of the potential along the wire is zero at the middle of the channel. -/
theorem potential_slope_zero_at_midchannel (Lc lm pL Vb : ℝ) (hLc : 0 < Lc) (hlm : 0 < lm) (hpL : 0 < pL) (hVb : 0 < Vb) :
    deriv (fun x ↦ pL + (Vb - pL) * cosh ((x - Lc / 2) / lm) / cosh (Lc / (2 * lm))) (Lc / 2) = 0 := by
  have hder : HasDerivAt (fun x ↦ pL + (Vb - pL) * cosh ((x - Lc / 2) / lm) / cosh (Lc / (2 * lm))) _ (Lc / 2) :=
    (((((hasDerivAt_id' _).sub_const (Lc / 2)).div_const lm).cosh.const_mul (Vb - pL)).div_const (cosh (Lc / (2 * lm)))).const_add pL
  rw [hder.deriv]
  norm_num

/-- The derivative of the scaled current with respect to drain voltage, taken at zero drain voltage, is exp(bb/tt)/tt. It does not depend on dd. -/
theorem scaled_conductance_at_zero_drain_voltage (bb tt dd : ℝ) (hbb : 0 < bb) (htt : 0 < tt) (hdd : 0 < dd) :
    deriv (fun vv ↦ exp ((bb + dd * vv) / tt) * (1 - exp ((-vv) / tt))) 0 = exp (bb / tt) / tt := by
  have hder : HasDerivAt (fun vv ↦ exp ((bb + dd * vv) / tt) * (1 - exp ((-vv) / tt))) _ 0 :=
    ((((hasDerivAt_id' _).const_mul dd).const_add bb).div_const tt).exp.fun_mul (((hasDerivAt_id' _).fun_neg.div_const tt).exp.const_sub 1)
  rw [hder.deriv]
  simp
  ring

end ChannelPotentialAndSubthresholdConductanceOf
